import Mathlib

/-!
# Algebra of the explicit time-step limit for anisotropic heat conduction

Heat conduction in a rectangular block is computed with forward Euler and central differences. The conductivity is constant and diagonal in the grid axes, the heat capacity is constant, and sources and boundary flows are prescribed. The diffusivities along the axes are ax, ay, az, and the cell edges are dx, dy, dz. For a time step Δt, the mesh ratios are ax·Δt/dx², ay·Δt/dy² and az·Δt/dz², and s is their sum.

The smallest factor multiplying an error mode per step is 1 − 4B, where B sums r·cos²(π/(2N)) over the axes, with r the axis's mesh ratio and N its cell count. For s > 1/2, refinement at fixed mesh ratios eventually takes B above the midpoint of 1/2 and s. Stability on arbitrarily fine grids requires s ≤ 1/2. The theorems verify two algebraic steps of this analysis.
-/

open Real

namespace AlgebraOfTheExplicitTimeStep

/-- The expression 4B − 1, the negative of the smallest amplification factor, equals 2s when B is set to the midpoint (s + 1/2)/2. -/
theorem growth_bound_at_midpoint_eq_twice_mesh_ratio_sum (s : ℝ) (hs : 0 < s) :
    4 * (s + 1 / 2) / 2 - 1 = 2 * s := by
  ring

/-- For positive diffusivities and cell edges, the limiting time step 1/(2·ax/dx² + 2·ay/dy² + 2·az/dz²) equals the reciprocal of the summed reciprocals of the single-axis limits dx²/(2·ax), dy²/(2·ay) and dz²/(2·az). -/
theorem step_limit_eq_reciprocal_sum_of_inverse_axis_limits (ax ay az dx dy dz : ℝ) (hax : 0 < ax) (hay : 0 < ay) (haz : 0 < az) (hdx : 0 < dx)
    (hdy : 0 < dy) (hdz : 0 < dz) :
    1 / (2 * ax / dx ^ 2 + 2 * ay / dy ^ 2 + 2 * az / dz ^ 2) = 1 / (1 / (dx ^ 2 / (2 * ax)) + 1 / (dy ^ 2 / (2 * ay)) + 1 / (dz ^ 2 / (2 * az))) := by
  field_simp

end AlgebraOfTheExplicitTimeStep
